import Mathlib

/-!
# Second moment of spawn weights for the heat-bath generator in a hydrogen chain

A walker on determinant j picks determinant i with probability p and spawns weight |Hᵢⱼ|/p (time step removed). Define S=Σ|Hᵢⱼ| and the second moment Q=ΣHᵢⱼ²/p. In the first theorem, a, b, u are three magnitudes |Hᵢⱼ|, picked with probabilities x, (1−x)y, (1−x)(1−y).

The others concern a periodic model chain of L hydrogen atoms, one electron each, spins alternating. Only the hopping −t and the bond-density integrals K (same bond) and K′ (adjacent bonds) contribute off the diagonal. The magnitudes of single excitations sum to A=2Lt, those of doubles to D=L(K+2K′), so S=A+D. The heat-bath generator attempts a double with probability p_d, otherwise a uniformly chosen single. Selecting electron pairs uniformly gives Q = A²/(1−p_d) + BD/p_d with B=(L−1)D/2; there a=A, b=B, u=D. Weighting pairs by their summed excitation magnitudes replaces B by D; there a=A, b=D.
-/

open Real

namespace SecondMomentOfSpawnWeightsFor

/-- For three targets picked with probabilities x, (1−x)y and (1−x)(1−y), the excess Q − S² equals the probability-weighted sum of the squared deviations of the spawn weights from S = a + b + u. -/
theorem second_moment_excess_eq_weight_variance (x y a b u : ℝ) (hx : 0 < x) (hy : 0 < y) (ha : 0 < a) (hb : 0 < b) (hu : 0 < u)
    (hne : (1 - x) * y ≠ 0) (hne1 : (1 - x) * (1 - y) ≠ 0) :
    a ^ 2 / x + b ^ 2 / ((1 - x) * y) + u ^ 2 / ((1 - x) * (1 - y)) - (a + b + u) ^ 2 = x * (a / x - (a + b + u)) ^ 2 + (1 - x) * y * (b / ((1 - x) * y) - (a + b + u)) ^ 2 + (1 - x) * (1 - y) * (u / ((1 - x) * (1 - y)) - (a + b + u)) ^ 2 := by
  grind

/-- With uniform pair selection and p_d = B/(A+B), the value at which singles and doubles have equal spawn weight, the second moment is Q = (A+B)(A+D) = (A+B)S. -/
theorem uniform_selection_second_moment_at_equal_weights (a b u : ℝ) (ha : 0 < a) (hb : 0 < b) (hu : 0 < u) (hne : 1 - b / (a + b) ≠ 0) :
    a ^ 2 / (1 - b / (a + b)) + b * u / (b / (a + b)) = (a + b) * (a + u) := by
  grind

/-- With weighted pair selection and p_d = D/(A+D), the second moment A²/(1−p_d) + D²/p_d equals (A+D)² = S². -/
theorem weighted_selection_second_moment_eq_sum_squared (a b : ℝ) (ha : 0 < a) (hb : 0 < b) (hne : 1 - b / (a + b) ≠ 0) :
    a ^ 2 / (1 - b / (a + b)) + b ^ 2 / (b / (a + b)) = (a + b) ^ 2 := by
  grind

end SecondMomentOfSpawnWeightsFor
